import Mathlib

/-!
# Site preference of silicon in GaN across the growth window

Silicon in GaN can replace Ga or N, with formation energies aG − s + m + qG·f and aN − s + n + qN·f respectively. Here s is the Si chemical potential, m and n are the Ga and N chemical potentials per atom, measured from Ga metal and N₂, and f is the Fermi level above the valence-band edge. The constants aG and aN collect total energies, reference energies and charge corrections. The charge states qG, qN and f stay fixed. Dc is the Ga-site minus the N-site formation energy, so lower Dc favours the Ga site, and K = aG − aN + (qG − qN)·f. GaN has formation enthalpy −H per formula unit, with H > 0. Equilibrium with the crystal requires m + n = −H. The growth window runs from m = 0 (Ga-rich) to m = −H (N-rich).
-/

open Real

namespace SitePreferenceOfSiliconInGan

/-- The difference between the formation energies of Si on the Ga site and on the N site has zero derivative with respect to the Si chemical potential s. -/
theorem site_energy_difference_independent_of_si_potential (m n s f aG aN qG qN : ℝ) :
    deriv (fun s ↦ aG - s + m + qG * f - (aN - s + n + qN * f)) s = 0 := by
  have hder : HasDerivAt (fun s ↦ aG - s + m + qG * f - (aN - s + n + qN * f)) _ s :=
    ((((hasDerivAt_id' _).const_sub aG).add_const m).add_const (qG * f)).fun_sub ((((hasDerivAt_id' _).const_sub aN).add_const n).add_const (qN * f))
  rw [hder.deriv]
  ring

/-- If m is lowered from 0 to −H while the N chemical potential is held at −H, instead of following the equilibrium condition m + n = −H, the Ga-site minus N-site formation energy changes by −H. -/
theorem site_energy_difference_change_at_fixed_nitrogen_potential (s f aG aN qG qN H : ℝ) (hH : 0 < H) :
    aG - s + (-H) + qG * f - (aN - s + (-H) + qN * f) - (aG - s + 0 + qG * f - (aN - s + (-H) + qN * f)) = -H := by
  ring

/-- With the N chemical potential set to its equilibrium value −H − m, the Ga-site minus N-site formation energy is Dc = K + H + 2m. -/
theorem site_energy_difference_in_equilibrium_with_gan (m s f aG aN qG qN H Dc K : ℝ) (hH : 0 < H)
    (eDc : Dc = aG - s + m + qG * f - (aN - s + ((-H) - m) + qN * f))
    (eK : K = aG - aN + (qG - qN) * f) :
    Dc = K + H + 2 * m := by
  subst eK eDc
  ring

/-- With the N chemical potential following −H − m, the derivative of the Ga-site minus N-site formation energy with respect to the Ga chemical potential m is 2. -/
theorem site_energy_difference_has_slope_two_in_ga_potential (m s f aG aN qG qN H : ℝ) (hH : 0 < H) :
    deriv (fun m ↦ aG - s + m + qG * f - (aN - s + ((-H) - m) + qN * f)) m = 2 := by
  have hder : HasDerivAt (fun m ↦ aG - s + m + qG * f - (aN - s + ((-H) - m) + qN * f)) _ m :=
    (((hasDerivAt_id' _).const_add (aG - s)).add_const (qG * f)).fun_sub ((((hasDerivAt_id' _).const_sub (-H)).const_add (aN - s)).add_const (qN * f))
  rw [hder.deriv]
  ring

/-- At the Ga-rich limit, where the Ga and N chemical potentials are 0 and −H, the Ga-site minus N-site formation energy is K + H. -/
theorem site_energy_difference_at_ga_rich_limit (s f aG aN qG qN H K : ℝ) (hH : 0 < H) (eK : K = aG - aN + (qG - qN) * f) :
    aG - s + 0 + qG * f - (aN - s + (-H) + qN * f) = K + H := by
  subst eK
  ring

/-- At the N-rich limit, where the Ga and N chemical potentials are −H and 0, the Ga-site minus N-site formation energy is K − H. -/
theorem site_energy_difference_at_n_rich_limit (s f aG aN qG qN H K : ℝ) (hH : 0 < H) (eK : K = aG - aN + (qG - qN) * f) :
    aG - s + (-H) + qG * f - (aN - s + 0 + qN * f) = K - H := by
  subst eK
  ring

end SitePreferenceOfSiliconInGan
